import Mathlib

/-!
# Steady etching of silicon through a fluorocarbon film

Silicon is etched by fluorine that diffuses through a fluorocarbon film of steady thickness hh. The depth x is measured from the top of the film towards the silicon, in a frame where the film is at rest. Dd is the diffusivity of fluorine in the film, cc the concentration of mobile fluorine just inside the top of the film, and cint its concentration at the film–silicon interface. Fluorine is neither consumed nor released inside the film. The interface consumes it at a flux of kk times the concentration there, where kk is the reaction velocity. All of this fluorine leaves as SiF₄, and silicon is lost in no other way. nn is the number of silicon atoms per volume, and Rm is the etch rate, the speed at which the silicon surface recedes. Dd, kk and cc do not depend on hh.
-/

open Real

namespace SteadyEtchingOfSiliconThroughA

/-- For the linear concentration profile that falls from cc at the top of the film to cc/(1 + kk·hh/Dd) at the interface, the diffusive flux at depth x equals the flux of fluorine consumed at the interface. -/
theorem diffusive_flux_eq_interface_consumption (x hh Dd kk cc : ℝ) (hx : 0 < x) (hhh : 0 < hh) (hDd : 0 < Dd) (hkk : 0 < kk)
    (hcc : 0 < cc) :
    (-Dd) * deriv (fun x ↦ cc - (cc - cc / (1 + kk * hh / Dd)) * x / hh) x = kk * (cc - (cc - cc / (1 + kk * hh / Dd)) * hh / hh) := by
  have hder : HasDerivAt (fun x ↦ cc - (cc - cc / (1 + kk * hh / Dd)) * x / hh) _ x :=
    (((hasDerivAt_id' _).const_mul (cc - cc / (1 + kk * hh / Dd))).div_const hh).const_sub cc
  rw [hder.deriv]
  field_simp
  ring

/-- With the interface concentration cint = cc/(1 + kk·hh/Dd), the fluorine flux consumed at the interface, divided by four times the atomic density of silicon, equals the etch rate Dd·cc/(4·nn·(hh + Dd/kk)). -/
theorem etch_rate_from_interface_consumption (hh Dd kk cc nn Rm cint : ℝ) (hhh : 0 < hh) (hDd : 0 < Dd) (hkk : 0 < kk) (hcc : 0 < cc)
    (hnn : 0 < nn) (eRm : Rm = Dd * cc / (4 * nn * (hh + Dd / kk)))
    (ecint : cint = cc / (1 + kk * hh / Dd)) :
    kk * cint / (4 * nn) = Rm := by
  subst ecint eRm
  field_simp
  ring

/-- The negative derivative of the logarithm of the etch rate with respect to the logarithm of the film thickness equals hh/(hh + Dd/kk). -/
theorem neg_log_log_derivative_of_etch_rate_in_thickness (hh Dd kk cc nn Rm : ℝ) (hhh : 0 < hh) (hDd : 0 < Dd) (hkk : 0 < kk) (hcc : 0 < cc)
    (hnn : 0 < nn) (eRm : Rm = Dd * cc / (4 * nn * (hh + Dd / kk))) :
    (-hh) * deriv (fun hh ↦ Dd * cc / (4 * nn * (hh + Dd / kk))) hh / Rm = hh / (hh + Dd / kk) := by
  subst eRm
  have hder : HasDerivAt (fun hh ↦ Dd * cc / (4 * nn * (hh + Dd / kk))) _ hh :=
    (hasDerivAt_const _ (Dd * cc)).fun_div (((hasDerivAt_id' _).add_const (Dd / kk)).const_mul (4 * nn)) (by positivity)
  rw [hder.deriv]
  field_simp
  ring

end SteadyEtchingOfSiliconThroughA
